import Mathlib

/-!
# Gate–drain capacitance and transit frequency of a long-channel MOSFET

An n-channel MOSFET in strong inversion has channel length L, width W and gate-oxide capacitance per area Cx. The gradual-channel approximation holds, the current is drift with constant mobility mob, and the threshold voltage is constant. The overdrive is the gate voltage minus the threshold voltage and the local channel potential; a is its value at the source end, b at the drain end. In saturation b is zero, and V denotes the source-end overdrive. There gms is the transconductance and Cgs the intrinsic gate–source capacitance. The gate overlaps source and drain by a length ell each, with the same capacitance per area Cx and no fringing fields. The transit frequency with overlap, fov, is where the low-frequency asymptote of the short-circuit current gain reaches one.
-/

open Real

namespace GateDrainCapacitanceAndTransitFrequency

/-- The derivative of the saturation drain current with respect to the overdrive V is the transconductance mob·W·Cx·V/L. -/
theorem deriv_saturation_current_eq_transconductance (L W Cx mob V gms : ℝ) (hL : 0 < L) (hW : 0 < W) (hCx : 0 < Cx) (hmob : 0 < mob)
    (hV : 0 < V) (egms : gms = mob * W * Cx * V / L) :
    deriv (fun V ↦ mob * W * Cx * V ^ 2 / (2 * L)) V = gms := by
  subst egms
  have hder : HasDerivAt (fun V ↦ mob * W * Cx * V ^ 2 / (2 * L)) _ V :=
    (((hasDerivAt_id' _).fun_pow 2).const_mul (mob * W * Cx)).div_const (2 * L)
  rw [hder.deriv]
  ring

/-- Differentiating the bias-dependent gate charge with respect to the drain-end overdrive b, at fixed source-end overdrive a, gives the intrinsic gate–drain capacitance for positive a and b. -/
theorem gate_drain_capacitance_eq_deriv_gate_charge (L W Cx a b : ℝ) (hL : 0 < L) (hW : 0 < W) (hCx : 0 < Cx) (ha : 0 < a) (hb : 0 < b) :
    deriv (fun b ↦ 2 / 3 * W * L * Cx * (a ^ 2 + a * b + b ^ 2) / (a + b)) b = 2 / 3 * W * L * Cx * (b ^ 2 + 2 * a * b) / (a + b) ^ 2 := by
  have hder : HasDerivAt (fun b ↦ 2 / 3 * W * L * Cx * (a ^ 2 + a * b + b ^ 2) / (a + b)) _ b :=
    (((((hasDerivAt_id' _).const_mul a).const_add (a ^ 2)).fun_add ((hasDerivAt_id' _).fun_pow 2)).const_mul (2 / 3 * W * L * Cx)).fun_div ((hasDerivAt_id' _).const_add a) (by positivity)
  rw [hder.deriv]
  ring

/-- The derivative of the gate charge with respect to the drain-end overdrive is zero where that overdrive vanishes. The intrinsic gate–drain capacitance is therefore zero at the onset of saturation. -/
theorem gate_drain_capacitance_zero_at_saturation (L W Cx a : ℝ) (hL : 0 < L) (hW : 0 < W) (hCx : 0 < Cx) (ha : 0 < a) (hne : a + 0 ≠ 0) :
    deriv (fun b ↦ 2 / 3 * W * L * Cx * (a ^ 2 + a * b + b ^ 2) / (a + b)) 0 = 0 := by
  have hder : HasDerivAt (fun b ↦ 2 / 3 * W * L * Cx * (a ^ 2 + a * b + b ^ 2) / (a + b)) _ 0 :=
    (((((hasDerivAt_id' _).const_mul a).const_add (a ^ 2)).fun_add ((hasDerivAt_id' _).fun_pow 2)).const_mul (2 / 3 * W * L * Cx)).fun_div ((hasDerivAt_id' _).const_add a) (by positivity)
  rw [hder.deriv]
  ring

/-- The transconductance divided by 2π times the sum of the intrinsic gate–source capacitance and the two overlap capacitances equals 3·mob·V/(4π·L·(L + 3·ell)). -/
theorem transit_frequency_with_overlap (L W Cx mob V ell Cgs fov gms : ℝ) (hL : 0 < L) (hW : 0 < W) (hCx : 0 < Cx)
    (hmob : 0 < mob) (hV : 0 < V) (hell : 0 < ell) (eCgs : Cgs = 2 / 3 * W * L * Cx)
    (efov : fov = 3 * mob * V / (4 * π * L * (L + 3 * ell)))
    (egms : gms = mob * W * Cx * V / L) :
    gms / (2 * π * (Cgs + 2 * W * ell * Cx)) = fov := by
  subst egms efov eCgs
  field_simp
  ring

/-- At fixed overdrive, mobility and overlap length, the negative logarithmic slope of the transit frequency with overlap against channel length is 1 + L/(L + 3·ell). -/
theorem neg_log_slope_transit_frequency_channel_length (L mob V ell : ℝ) (hL : 0 < L) (hmob : 0 < mob) (hV : 0 < V) (hell : 0 < ell) :
    (-L) * deriv (fun L ↦ log (3 * mob * V / (4 * π * L * (L + 3 * ell)))) L = 1 + L / (L + 3 * ell) := by
  have hder : HasDerivAt (fun L ↦ log (3 * mob * V / (4 * π * L * (L + 3 * ell)))) _ L :=
    ((hasDerivAt_const _ (3 * mob * V)).fun_div (((hasDerivAt_id' _).const_mul (4 * π)).fun_mul ((hasDerivAt_id' _).add_const (3 * ell))) (by positivity)).log (by positivity)
  rw [hder.deriv]
  field_simp
  ring

end GateDrainCapacitanceAndTransitFrequency
